import Mathlib

/-!
# Elmore skew and third cumulants in the merging of two clock subtrees

A uniform wire of length Ls, with resistance rs and capacitance cs per unit length, joins clock subtrees 1 and 2, which have Elmore delays ta, tb and capacitances Ca, Cb. The clock enters at a tap at the fraction xs of the length from subtree 1. Define Ksym = rs·Ls·(Ca+Cb+cs·Ls) and x0sym = (tb−ta+rs·Ls·(Cb+cs·Ls/2))/Ksym.

A branch is a wire of length y plus a subtree with Elmore delay t and capacitance C. The following branch formulas are premises. With a = rs·cs·y² and b = rs·y·C, the branch's Elmore delay is κ₁ = t+a/2+b. With the subtree modelled as a resistance t/C in series with C, the third cumulant of the branch's impulse response is P−λG, where λ is the wire's inductance divided by its resistance, P = 2(t+b)³+2ab(t+b)+4a²b/5+2a³/15 and G = a²+4ab+6b(t+b).
-/

open Real

namespace ElmoreSkewAndThirdCumulantsIn

/-- The Elmore delay from the tap through subtree 1 minus that through subtree 2 equals Ksym·(xs − x0sym). -/
theorem elmore_skew_linear_in_tap_position (rs cs Ca Cb ta tb Ls xs Ksym x0sym : ℝ) (hrs : 0 < rs) (hcs : 0 < cs) (hCa : 0 < Ca)
    (hCb : 0 < Cb) (hta : 0 < ta) (htb : 0 < tb) (hLs : 0 < Ls) (hxs : 0 < xs)
    (eKsym : Ksym = rs * Ls * (Ca + Cb + cs * Ls))
    (ex0sym : x0sym = (tb - ta + rs * Ls * (Cb + cs * Ls / 2)) / Ksym) :
    ta + rs * xs * Ls * (Ca + cs * xs * Ls / 2) - tb - rs * (1 - xs) * Ls * (Cb + cs * (1 - xs) * Ls / 2) = Ksym * (xs - x0sym) := by
  subst ex0sym eKsym
  field_simp
  ring

/-- Ksym·(x0sym − 1) equals the difference tb − ta of the subtree delays minus the Elmore delay rs·Ls·(Ca + cs·Ls/2) of the whole wire loaded by subtree 1. -/
theorem balance_point_offset_from_wire_end (rs cs Ca Cb ta tb Ls Ksym x0sym : ℝ) (hrs : 0 < rs) (hcs : 0 < cs) (hCa : 0 < Ca)
    (hCb : 0 < Cb) (hta : 0 < ta) (htb : 0 < tb) (hLs : 0 < Ls)
    (eKsym : Ksym = rs * Ls * (Ca + Cb + cs * Ls))
    (ex0sym : x0sym = (tb - ta + rs * Ls * (Cb + cs * Ls / 2)) / Ksym) :
    Ksym * (x0sym - 1) = tb - ta - rs * Ls * (Ca + cs * Ls / 2) := by
  subst ex0sym eKsym
  field_simp
  ring

/-- For a subtree with no wire (a = b = 0), the third cumulant without inductance is P = 2t³, twice the cube of its Elmore delay. -/
theorem bare_subtree_third_cumulant (t : ℝ) (ht : 0 < t) :
    2 * (t + 0) ^ 3 + 2 * 0 * 0 * (t + 0) + 4 * 0 ^ 2 * 0 / 5 + 2 * 0 ^ 3 / 15 = 2 * t ^ 3 := by
  ring

/-- For a wire with no subtree (t = b = 0), the third cumulant without inductance, P, is 16/15 times the cube of the Elmore delay a/2. -/
theorem bare_wire_third_cumulant_without_inductance (a : ℝ) (ha : 0 < a) :
    2 * (0 + 0) ^ 3 + 2 * a * 0 * (0 + 0) + 4 * a ^ 2 * 0 / 5 + 2 * a ^ 3 / 15 = 16 * (a / 2) ^ 3 / 15 := by
  ring

/-- For a wire with no subtree (t = b = 0), the coefficient G of −λ in the third cumulant is four times the square of the Elmore delay a/2. -/
theorem bare_wire_inductive_coefficient (a : ℝ) (ha : 0 < a) :
    a ^ 2 + 4 * a * 0 + 6 * 0 * (0 + 0) = 4 * (a / 2) ^ 2 := by
  ring

end ElmoreSkewAndThirdCumulantsIn
